import Mathlib

/-!
# Coulomb suppression of superconductivity in a disordered film: coefficients in the fluctuation free energy

Electrons diffuse in a homogeneous two-dimensional superconducting film; ħ = k_B = 1. Here nu is the density of states per spin and area, Dc the diffusion constant, ec the elementary charge and Tt the temperature. The sheet resistance is R = 1/(2·ec²·nu·Dc), and tsym = ec²·R/(2π²) measures disorder. For wave vector q and bosonic Matsubara frequency ω, z = Dc·q² and w = |ω|.

Usadel theory's density response is taken as given: Π = 2·nu·(1 − π·Tt·Σb), summed over fermionic frequencies. In the normal state (Π = Π_N), b = 2/(z + w) for w/(2π·Tt) terms and vanishes otherwise. Charge fluctuations contribute the free-energy density (Tt/2)·Σ_ω ∫dz/(4π·Dc) ln(1 + V₀Π), with V₀ the bare Coulomb interaction. For strong screening, weak pairing with Usadel angles θ, θ′ at two frequencies changes the logarithm by δΠ/Π_N. The theorems check algebraic steps.
-/

open Real

namespace CoulombSuppressionOfSuperconductivityInA

/-- With the sheet resistance given by the Einstein relation, the disorder parameter tsym equals 1/(4π²·nu·Dc). -/
theorem disorder_parameter_from_einstein_relation (nu Dc ec tsym : ℝ) (hnu : 0 < nu) (hDc : 0 < Dc) (hec : 0 < ec)
    (etsym : tsym = ec ^ 2 * (1 / (2 * ec ^ 2 * nu * Dc)) / (2 * π ^ 2)) :
    tsym = 1 / (4 * π ^ 2 * nu * Dc) := by
  subst etsym
  field_simp
  ring

/-- Inserting w/(2π·Tt) equal terms b = 2/(z + w) into the density response gives the diffusive form Π_N = 2·nu·z/(z + w). -/
theorem normal_state_density_response (z w nu Tt : ℝ) (hz : 0 < z) (hw : 0 < w) (hnu : 0 < nu) (hTt : 0 < Tt) :
    2 * nu * (1 - π * Tt * (w / (2 * π * Tt)) * 2 / (z + w)) = 2 * nu * z / (z + w) := by
  field_simp
  ring

/-- The prefactor of the change in the Coulomb free energy on pairing is −Tt²/(4·Dc). It is the product of 2 for the double occurrence of each relative sign of the frequencies, Tt/2 from the free energy, 1/(4π·Dc) from the wave-vector measure and −2π·nu·Tt from δΠ, divided by the factor 2·nu of Π_N. -/
theorem coulomb_free_energy_prefactor (nu Dc Tt : ℝ) (hnu : 0 < nu) (hDc : 0 < Dc) (hTt : 0 < Tt) :
    2 * (Tt / 2) / (4 * π * Dc) * ((-2) * nu * π * Tt) / (2 * nu) = (-Tt ^ 2) / (4 * Dc) := by
  field_simp

/-- The coefficient 2·Tt²/(4·Dc) of the logarithmic θθ′ term in the Coulomb free energy, divided by the factor nu·(2π·Tt)² that multiplies the dimensionless pair coupling, equals tsym/2. -/
theorem coulomb_log_coefficient_eq_half_disorder_parameter (nu Dc ec Tt tsym : ℝ) (hnu : 0 < nu) (hDc : 0 < Dc) (hec : 0 < ec) (hTt : 0 < Tt)
    (etsym : tsym = ec ^ 2 * (1 / (2 * ec ^ 2 * nu * Dc)) / (2 * π ^ 2)) :
    2 * (Tt ^ 2 / (4 * Dc)) / (nu * (2 * π * Tt) ^ 2) = tsym / 2 := by
  subst etsym
  field_simp
  ring

end CoulombSuppressionOfSuperconductivityInA
